import Mathlib

/-!
# Relativistic free-particle energy: two differences of squares

A spinless particle of mass m and momentum magnitude p has the relativistic energy T = √(p²c² + m²c⁴), rest energy included, where c is the speed of light. In the study of its collapse in the Coulomb field of a point nucleus, T is compared with two simpler expressions: the sum cp + mc², and the nonrelativistic approximation mc² + p²/(2m). The comparison is made by squaring.

In the theorems, u = p/(mc) is the dimensionless momentum, taken to be positive. Energies are in units of mc² and their squares in units of m²c⁴. Thus 1 + u² stands for T², u + 1 for cp + mc², and 1 + u²/2 for mc² + p²/(2m). The theorems are algebraic identities in the real number u.
-/

open Real

namespace RelativisticFreeParticleEnergyTwoDifferences

/-- The square of cp + mc² exceeds the squared relativistic energy T² by 2u, in units of m²c⁴. -/
theorem momentum_term_plus_rest_energy_sq_sub_relativistic_energy_sq (u : ℝ) (hu : 0 < u) :
    (u + 1) ^ 2 - (1 + u ^ 2) = 2 * u := by
  ring

/-- The square of the nonrelativistic energy mc² + p²/(2m) exceeds the squared relativistic energy T² by u⁴/4, in units of m²c⁴. -/
theorem nonrelativistic_energy_sq_sub_relativistic_energy_sq (u : ℝ) (hu : 0 < u) :
    (1 + u ^ 2 / 2) ^ 2 - (1 + u ^ 2) = u ^ 4 / 4 := by
  ring

end RelativisticFreeParticleEnergyTwoDifferences
